import Mathlib

/-!
# Slopes of the kept and dropped terms in the Simmons tunnelling formula

Electrons tunnel at zero temperature through an insulating layer of thickness s between two electrodes under bias V. One effective mass m holds throughout, momentum parallel to the layer is conserved, and both bands are taken as infinitely deep. In the WKB transmission, the tilted barrier is replaced by its mean height φ̄ above the Fermi level of the negative electrode. The current density is then proportional to F(φ̄) − F(φ̄ + eV), where e > 0 is the elementary charge and F = (t² + 3t/a + 3/a²)·exp(−a·t). Here t is the square root of the energy at which F is taken, and a = 4π·s·√(2m)/h, with h the Planck constant. The Simmons formula keeps only the t² term of F.
-/

open Real

namespace SlopesOfTheKeptAndDropped

/-- The part of F that the Simmons formula drops, (3t/a + 3/a²)·exp(−a·t), has the derivative −3t·exp(−a·t) with respect to t. -/
theorem deriv_dropped_terms (a t : ℝ) (ha : 0 < a) (ht : 0 < t) :
    deriv (fun t ↦ (3 * t / a + 3 / a ^ 2) * exp ((-a) * t)) t = (-3) * t * exp ((-a) * t) := by
  have hder : HasDerivAt (fun t ↦ (3 * t / a + 3 / a ^ 2) * exp ((-a) * t)) _ t :=
    ((((hasDerivAt_id' _).const_mul 3).div_const a).add_const (3 / a ^ 2)).fun_mul ((hasDerivAt_id' _).const_mul (-a)).exp
  rw [hder.deriv]
  field_simp
  ring

/-- The part of F that the Simmons formula keeps, t²·exp(−a·t), has the derivative −t·(a·t − 2)·exp(−a·t) with respect to t. -/
theorem deriv_simmons_term (a t : ℝ) (ha : 0 < a) (ht : 0 < t) :
    deriv (fun t ↦ t ^ 2 * exp ((-a) * t)) t = (-t) * (a * t - 2) * exp ((-a) * t) := by
  have hder : HasDerivAt (fun t ↦ t ^ 2 * exp ((-a) * t)) _ t :=
    ((hasDerivAt_id' _).fun_pow 2).fun_mul ((hasDerivAt_id' _).const_mul (-a)).exp
  rw [hder.deriv]
  ring

end SlopesOfTheKeptAndDropped
